import Mathlib

/-!
# Gallium uptake on a growing germanium facet

A germanium crystal grows from a gallium-doped melt on a flat facet, layer by layer, at the mean rate v. Each layer has height hs and is exposed for the time hs/v. Ci is the constant gallium concentration in the melt at the interface. At time t after deposition, layer is the exposed layer's concentration divided by Ci. It starts at ka and relaxes by a first-order law with time constant tau toward k, the bulk distribution coefficient; hall is its value at burial.

In the melt, transport is steady and one-dimensional, with diffusion coefficient D, and melt and solid have equal densities. prof is the gallium concentration at distance z from the interface, d the thickness of the diffusion layer, kap the concentration in the buried solid divided by Ci, and y = v·d/D.
-/

open Real

namespace GalliumUptakeOnAGrowingGermanium

/-- The time derivative of the exposed layer's concentration ratio is −(layer − k)/tau. -/
theorem exposed_layer_satisfies_relaxation_law (k ka tau t layer : ℝ) (hk : 0 < k) (hka : 0 < ka) (htau : 0 < tau) (ht : 0 < t)
    (elayer : layer = k + (ka - k) * exp ((-t) / tau)) :
    deriv (fun t ↦ k + (ka - k) * exp ((-t) / tau)) t = (-(layer - k)) / tau := by
  subst elayer
  have hder : HasDerivAt (fun t ↦ k + (ka - k) * exp ((-t) / tau)) _ t :=
    (((hasDerivAt_id' _).fun_neg.div_const tau).exp.const_mul (ka - k)).const_add k
  rw [hder.deriv]
  ring

/-- At time zero the expression for the exposed layer's concentration ratio equals ka. -/
theorem exposed_layer_starts_at_ka (k ka tau : ℝ) (hk : 0 < k) (hka : 0 < ka) (htau : 0 < tau) :
    k + (ka - k) * exp ((-0) / tau) = ka := by
  norm_num

/-- Setting the time in the relaxation expression to the exposure time hs/v gives the adsorption law k + (ka − k)·exp(−hs/(v·tau)). -/
theorem layer_ratio_at_burial_eq_hall (k ka tau hs v hall : ℝ) (hk : 0 < k) (hka : 0 < ka) (htau : 0 < tau) (hhs : 0 < hs)
    (hv : 0 < v) (ehall : hall = k + (ka - k) * exp ((-hs) / (v * tau))) :
    k + (ka - k) * exp ((-(hs / v)) / tau) = hall := by
  subst ehall
  ring

/-- The derivative of the adsorption law with respect to the growth rate v is (ka − k)·hs/(v²·tau)·exp(−hs/(v·tau)). -/
theorem deriv_adsorption_law_growth_rate (k ka tau hs v : ℝ) (hk : 0 < k) (hka : 0 < ka) (htau : 0 < tau) (hhs : 0 < hs)
    (hv : 0 < v) :
    deriv (fun v ↦ k + (ka - k) * exp ((-hs) / (v * tau))) v = (ka - k) * hs / (v ^ 2 * tau) * exp ((-hs) / (v * tau)) := by
  have hder : HasDerivAt (fun v ↦ k + (ka - k) * exp ((-hs) / (v * tau))) _ v :=
    (((hasDerivAt_const _ (-hs)).fun_div ((hasDerivAt_id' _).mul_const tau) (by positivity)).exp.const_mul (ka - k)).const_add k
  rw [hder.deriv]
  field_simp
  ring

/-- For the exponential concentration profile in the melt, D times the derivative with respect to z plus v times the concentration equals v·kap·Ci, the gallium flux built into the solid. -/
theorem melt_profile_satisfies_flux_balance (v z D Ci kap prof : ℝ) (hv : 0 < v) (hz : 0 < z) (hD : 0 < D) (hCi : 0 < Ci)
    (hkap : 0 < kap) (eprof : prof = kap * Ci + (1 - kap) * Ci * exp ((-v) * z / D)) :
    D * deriv (fun z ↦ kap * Ci + (1 - kap) * Ci * exp ((-v) * z / D)) z + v * prof = v * kap * Ci := by
  subst eprof
  have hder : HasDerivAt (fun z ↦ kap * Ci + (1 - kap) * Ci * exp ((-v) * z / D)) _ z :=
    ((((hasDerivAt_id' _).const_mul (-v)).div_const D).exp.const_mul ((1 - kap) * Ci)).const_add (kap * Ci)
  rw [hder.deriv]
  field_simp
  ring

/-- The concentration in the solid, kap·Ci, divided by the melt concentration at distance d equals kap/(kap + (1 − kap)·exp(−v·d/D)). -/
theorem effective_ratio_from_interface_ratio (v D d Ci kap : ℝ) (hv : 0 < v) (hD : 0 < D) (hd : 0 < d) (hCi : 0 < Ci) (hkap : 0 < kap)
    (hne : kap * Ci + (1 - kap) * Ci * exp ((-v) * d / D) ≠ 0)
    (hne1 : kap + (1 - kap) * exp ((-v) * d / D) ≠ 0) :
    kap * Ci / (kap * Ci + (1 - kap) * Ci * exp ((-v) * d / D)) = kap / (kap + (1 - kap) * exp ((-v) * d / D)) := by
  field_simp

/-- At fixed kap, the derivative of the effective ratio kap/(kap + (1 − kap)·exp(−y)) with respect to y is kap·(1 − kap)·exp(−y)/(kap + (1 − kap)·exp(−y))². -/
theorem deriv_effective_ratio_wrt_y (kap y : ℝ) (hkap : 0 < kap) (hy : 0 < y) (hne : kap + (1 - kap) * exp (-y) ≠ 0)
    (hne1 : (kap + (1 - kap) * exp (-y)) ^ 2 ≠ 0) :
    deriv (fun y ↦ kap / (kap + (1 - kap) * exp (-y))) y = kap * (1 - kap) * exp (-y) / (kap + (1 - kap) * exp (-y)) ^ 2 := by
  have hder : HasDerivAt (fun y ↦ kap / (kap + (1 - kap) * exp (-y))) _ y :=
    (hasDerivAt_const _ kap).fun_div (((hasDerivAt_id' _).fun_neg.exp.const_mul (1 - kap)).const_add kap) hne
  rw [hder.deriv]
  ring

end GalliumUptakeOnAGrowingGermanium
